import Mathlib

/-!
# Screened density response of an electron gas with local exchange

A slow charge loses energy in an unpolarised electron gas at zero temperature, treated with local exchange and no correlation, in Hartree atomic units. At wave number q the density response is χ = χ₀/(1 − Kχ₀), where χ₀ is the Lindhard function and K = 4π/q² − π/k² is the Coulomb plus exchange kernel. Here k is the Fermi wave number and x = q/(2k); K is positive for x < 1. The static Lindhard function is −(k/π²)L(x), with L the dimensionless Lindhard factor, and D denotes the static value of the denominator 1 − Kχ₀.

In the first theorem, a stands for L(x). In the second, a stands for (k/π²)L(x), the negative of the static χ₀, and y is a real deviation of χ₀ from its static value, so that χ₀ = y − a.
-/

open Real

namespace ScreenedDensityResponseOfAnElectron

/-- For positive k, x and Lindhard factor a, the static denominator D = 1 + (4π/q² − π/k²)(k/π²)a at q = 2kx equals 1 + (1/(πk))·((1 − x²)/x²)·a. -/
theorem static_screening_denominator_in_reduced_wave_number (k a x : ℝ) (hk : 0 < k) (ha : 0 < a) (hx : 0 < x) :
    1 + (4 * π / (2 * k * x) ^ 2 - π / k ^ 2) * (k / π ^ 2) * a = 1 + 1 / (π * k) * (1 - x ^ 2) / x ^ 2 * a := by
  field_simp
  ring

/-- For positive K and a, the derivative of the screened response χ = (y − a)/(1 − K(y − a)) with respect to y at the static point y = 0 is 1/(1 + Ka)², that is, 1/D². -/
theorem screened_response_slope_eq_inverse_square_of_static_denominator (a K : ℝ) (ha : 0 < a) (hK : 0 < K) (hne : 1 - K * (0 - a) ≠ 0) :
    deriv (fun y ↦ (y - a) / (1 - K * (y - a))) 0 = 1 / (1 + K * a) ^ 2 := by
  have hder : HasDerivAt (fun y ↦ (y - a) / (1 - K * (y - a))) _ 0 :=
    ((hasDerivAt_id' _).sub_const a).fun_div ((((hasDerivAt_id' _).sub_const a).const_mul K).const_sub 1) (by positivity)
  rw [hder.deriv]
  ring

end ScreenedDensityResponseOfAnElectron
